import Mathlib

/-!
# Algebraic steps in bounding the power a ripple takes from the fundamental mode of a graded-index guide

A lossless planar guide obeys the paraxial equation, so its modes vary as exp(−iεζ), with dimensionless level ε and distance ζ. Adding one mode to a parabolic guide gives a fundamental at level −2m − 1, below the ladder 1, 3, 5, …, with m even and positive. A ripple f·x·cos 2ζ (strength f, scaled transverse coordinate x) is phase matched to neighbouring ladder modes. To first order, the amplitude passing from the fundamental to a mode lying Δ higher in level is proportional to J = ∫cos 2s·exp(iΔs) ds, taken from 0 to ζ. For Δ > 2, |J| ≤ 1/(Δ + 2) + 1/(Δ − 2). The transferred power fraction is at most f² times a weighted mean of 4Δ/(Δ² − 4)², which is largest at the smallest gap, Δ = 2(m + 1). Below, dd is Δ and ms is m, both treated as real.
-/

open Real

namespace AlgebraicStepsInBoundingThePower

/-- For a positive level gap Δ other than 2, the sum 1/(Δ + 2) + 1/(Δ − 2) equals 2Δ/(Δ² − 4). -/
theorem coupling_integral_bound_as_single_fraction (dd : ℝ) (hdd : 0 < dd) (hne : dd - 2 ≠ 0) (hne1 : dd ^ 2 - 4 ≠ 0) :
    1 / (dd + 2) + 1 / (dd - 2) = 2 * dd / (dd ^ 2 - 4) := by
  field_simp
  ring

/-- For m > 0, the factor 4Δ/(Δ² − 4)² in the bound on the transferred power, evaluated at the smallest level gap Δ = 2(m + 1), equals (m + 1)/[2m²(m + 2)²]. -/
theorem power_bound_factor_at_smallest_gap (ms : ℝ) (hms : 0 < ms) (hne : ((2 * (ms + 1)) ^ 2 - 4) ^ 2 ≠ 0) :
    4 * (2 * (ms + 1)) / ((2 * (ms + 1)) ^ 2 - 4) ^ 2 = (ms + 1) / (2 * ms ^ 2 * (ms + 2) ^ 2) := by
  grind

end AlgebraicStepsInBoundingThePower
